import Mathlib

/-!
# Hydrogen passivation of acceptors at low and high hydrogen pressure

A Mg-doped AlGaInP layer is in equilibrium with H₂ gas at fixed temperature. Hydrogen in the layer is either free H⁺ or bound to acceptors in neutral pairs AH. All unpaired acceptors are ionised (A⁻), and their charge is balanced by non-degenerate holes and H⁺ alone. Mass action holds with constant coefficients, with [AH] = K[A⁻][H⁺].

The symbol y is K·N_A, where N_A is the total acceptor density, paired and unpaired. The symbol s is the ratio of the H⁺ density to the hole density, which is proportional to the square root of the H₂ pressure, and w = 1/s is its inverse. The active fraction [A⁻]/N_A is 2/(1 + √(1 + 4ys/(1 + s))), or 2/(1 + √(1 + 4y/(1 + w))) in terms of w.
-/

open Real

namespace HydrogenPassivationOfAcceptorsAtLow

/-- For y > 0, the derivative of the active fraction with respect to s, the ratio of H⁺ to holes, is −y at s = 0. -/
theorem deriv_active_fraction_at_zero_hydrogen (y : ℝ) (hy : 0 < y) (hne : 1 + √(1 + 4 * y * 0 / (1 + 0)) ≠ 0) :
    deriv (fun s ↦ 2 / (1 + √(1 + 4 * y * s / (1 + s)))) 0 = -y := by
  have hder : HasDerivAt (fun s ↦ 2 / (1 + √(1 + 4 * y * s / (1 + s)))) _ 0 :=
    (hasDerivAt_const _ 2).fun_div ((((((hasDerivAt_id' _).const_mul (4 * y)).fun_div ((hasDerivAt_id' _).const_add 1) (by positivity)).const_add 1).sqrt (by positivity)).const_add 1) (by positivity)
  rw [hder.deriv]
  simp
  ring

/-- For y > 0, the derivative of the active fraction with respect to w, the ratio of holes to H⁺, at w = 0 (the limit of infinite H₂ pressure) is (1 − f)/√(1 + 4y). Here f = 2/(1 + √(1 + 4y)) is the active fraction at w = 0. -/
theorem deriv_active_fraction_at_infinite_pressure (y : ℝ) (hy : 0 < y) (hne : 1 + √(1 + 4 * y / (1 + 0)) ≠ 0) :
    deriv (fun w ↦ 2 / (1 + √(1 + 4 * y / (1 + w)))) 0 = (1 - 2 / (1 + √(1 + 4 * y))) / √(1 + 4 * y) := by
  have hder : HasDerivAt (fun w ↦ 2 / (1 + √(1 + 4 * y / (1 + w)))) _ 0 :=
    (hasDerivAt_const _ 2).fun_div (((((hasDerivAt_const _ (4 * y)).fun_div ((hasDerivAt_id' _).const_add 1) (by positivity)).const_add 1).sqrt (by positivity)).const_add 1) (by positivity)
  rw [hder.deriv]
  grind

end HydrogenPassivationOfAcceptorsAtLow
